import Mathlib

/-!
# Gaussian dopant profile after implant and anneal: width derivative and mirror image at the surface

Donors implanted into a crystal have a Gaussian depth profile and then diffuse by Fick's law, with no loss of dopant and a diffusivity independent of depth and concentration. On the whole line the profile stays Gaussian, with concentration

prof = Qs / (√(2π)·s) · exp(−(y − r)² / (2s²)).

Here y is the depth below the surface y = 0, Qs the donor dose per area, r the mean depth and s the width (standard deviation). After an anneal of duration t at constant diffusivity D, the width is s = √(g² + 2Dt), where g is the standard deviation just after the implant. A surface without dopant flux is modelled by adding a mirror image, the same Gaussian centred at −r. The quantities Qs, r, s, g, D and t are positive.
-/

open Real

namespace GaussianDopantProfileAfterImplantAnd

/-- At fixed depth, dose and mean depth, the derivative of the Gaussian concentration prof with respect to the width s is (prof / s) · ((y − r)² / s² − 1). -/
theorem gaussian_profile_deriv_width (s Qs r y prof : ℝ) (hs : 0 < s) (hQs : 0 < Qs) (hr : 0 < r)
    (eprof : prof = Qs / (√(2 * π) * s) * exp ((-(y - r) ^ 2) / (2 * s ^ 2))) :
    deriv (fun s ↦ Qs / (√(2 * π) * s) * exp ((-(y - r) ^ 2) / (2 * s ^ 2))) s = prof / s * ((y - r) ^ 2 / s ^ 2 - 1) := by
  subst eprof
  have hder : HasDerivAt (fun s ↦ Qs / (√(2 * π) * s) * exp ((-(y - r) ^ 2) / (2 * s ^ 2))) _ s :=
    ((hasDerivAt_const _ Qs).fun_div ((hasDerivAt_id' _).const_mul (√(2 * π))) (by positivity)).fun_mul ((hasDerivAt_const _ (-(y - r) ^ 2)).fun_div (((hasDerivAt_id' _).fun_pow 2).const_mul 2) (by positivity)).exp
  rw [hder.deriv]
  field_simp
  ring

/-- At the surface y = 0, the depth derivative of the annealed Gaussian centred at r, of width √(g² + 2Dt), is the negative of the depth derivative of its mirror image centred at −r. -/
theorem gaussian_and_mirror_image_opposite_slopes_at_surface (Qs r g D t : ℝ) (hQs : 0 < Qs) (hr : 0 < r) (hg : 0 < g) (hD : 0 < D) (ht : 0 < t) :
    deriv (fun y ↦ Qs / (√(2 * π) * √(g ^ 2 + 2 * D * t)) * exp ((-(y - r) ^ 2) / (2 * (√(g ^ 2 + 2 * D * t)) ^ 2))) 0 = -deriv (fun y ↦ Qs / (√(2 * π) * √(g ^ 2 + 2 * D * t)) * exp ((-(y - (-r)) ^ 2) / (2 * (√(g ^ 2 + 2 * D * t)) ^ 2))) 0 := by
  have hder1 : HasDerivAt (fun y ↦ Qs / (√(2 * π) * √(g ^ 2 + 2 * D * t)) * exp ((-(y - r) ^ 2) / (2 * (√(g ^ 2 + 2 * D * t)) ^ 2))) _ 0 :=
    ((((hasDerivAt_id' _).sub_const r).fun_pow 2).fun_neg.div_const (2 * (√(g ^ 2 + 2 * D * t)) ^ 2)).exp.const_mul (Qs / (√(2 * π) * √(g ^ 2 + 2 * D * t)))
  have hder2 : HasDerivAt (fun y ↦ Qs / (√(2 * π) * √(g ^ 2 + 2 * D * t)) * exp ((-(y - (-r)) ^ 2) / (2 * (√(g ^ 2 + 2 * D * t)) ^ 2))) _ 0 :=
    ((((hasDerivAt_id' _).sub_const (-r)).fun_pow 2).fun_neg.div_const (2 * (√(g ^ 2 + 2 * D * t)) ^ 2)).exp.const_mul (Qs / (√(2 * π) * √(g ^ 2 + 2 * D * t)))
  rw [hder1.deriv, hder2.deriv]
  ring

end GaussianDopantProfileAfterImplantAnd
